import Mathlib

/-!
# Lifetime gain of a partly deuterated transistor interface

A transistor interface has n silicon bonds: a fraction x are Si–D, the rest Si–H. Bonds break independently and irreversibly at constant rates, k_H for Si–H and k_H/g for Si–D, with g > 1. The device fails at a fixed damage (fraction of bonds broken). The gain is its lifetime divided by that of a reference with x = 0.

At reduced time u = k_H·t, the mean damage is (1−x)(1−exp(−u)) + x(1−exp(−u/g)). The symbol a stands for 1−x+x/g, and 1/a is the early (small-damage) gain.

After r < na breaks, the mean wait for the next break, divided by the reference's, lies between (n−r)/(na−r/g) and (n−r)/(na−r). For failure at the m-th break, e denotes (m−1)/n; when e < a, the gain in mean lifetime lies between (1−e)/(a−e/g) and (1−e)/(a−e). These bounds are taken as given here.
-/

open Real

namespace LifetimeGainOfAPartlyDeuterated

/-- The derivative of the mean damage with respect to the reduced time u, at u = 0, is 1 − x + x/g. -/
theorem initial_slope_of_mean_damage (x g : ℝ) (hx : 0 < x) (hg : 0 < g) :
    deriv (fun u ↦ (1 - x) * (1 - exp (-u)) + x * (1 - exp ((-u) / g))) 0 = 1 - x + x / g := by
  have hder : HasDerivAt (fun u ↦ (1 - x) * (1 - exp (-u)) + x * (1 - exp ((-u) / g))) _ 0 :=
    (((hasDerivAt_id' _).fun_neg.exp.const_sub 1).const_mul (1 - x)).fun_add ((((hasDerivAt_id' _).fun_neg.div_const g).exp.const_sub 1).const_mul x)
  rw [hder.deriv]
  simp
  ring

/-- For the relative breaking rates 1 and 1/g with weights 1 − x and x, the mean square 1 − x + x/g² minus the squared mean (1 − x + x/g)² equals x(1 − x)(1 − 1/g)². -/
theorem variance_of_relative_breaking_rate (x g : ℝ) (hx : 0 < x) (hg : 0 < g) :
    1 - x + x / g ^ 2 - (1 - x + x / g) ^ 2 = x * (1 - x) * (1 - 1 / g) ^ 2 := by
  ring

/-- With the number of breaks r treated as continuous, the lower bound (n − r)/(na − r/g) on the ratio of mean waits has the derivative −n(a − 1/g)/(na − r/g)² with respect to r, where na − r/g ≠ 0. -/
theorem derivative_of_lower_wait_ratio (g a n r : ℝ) (hg : 0 < g) (ha : 0 < a) (hn : 0 < n) (hr : 0 < r)
    (hne : n * a - r / g ≠ 0) (hne1 : (n * a - r / g) ^ 2 ≠ 0) :
    deriv (fun r ↦ (n - r) / (n * a - r / g)) r = (-n) * (a - 1 / g) / (n * a - r / g) ^ 2 := by
  have hder : HasDerivAt (fun r ↦ (n - r) / (n * a - r / g)) _ r :=
    ((hasDerivAt_id' _).const_sub n).fun_div (((hasDerivAt_id' _).div_const g).const_sub (n * a)) hne
  rw [hder.deriv]
  ring

/-- With the number of breaks r treated as continuous, the upper bound (n − r)/(na − r) on the ratio of mean waits has the derivative n(1 − a)/(na − r)² with respect to r, where na − r ≠ 0. -/
theorem derivative_of_upper_wait_ratio (a n r : ℝ) (ha : 0 < a) (hn : 0 < n) (hr : 0 < r) (hne : n * a - r ≠ 0)
    (hne1 : (n * a - r) ^ 2 ≠ 0) :
    deriv (fun r ↦ (n - r) / (n * a - r)) r = n * (1 - a) / (n * a - r) ^ 2 := by
  have hder : HasDerivAt (fun r ↦ (n - r) / (n * a - r)) _ r :=
    ((hasDerivAt_id' _).const_sub n).fun_div ((hasDerivAt_id' _).const_sub (n * a)) hne
  rw [hder.deriv]
  ring

/-- The relative departure of the lower gain bound (1 − e)/(a − e/g) from the early gain 1/a equals −e(a − 1/g)/(a − e/g), provided a − e/g ≠ 0. -/
theorem relative_departure_of_lower_gain_bound (g a e : ℝ) (hg : 0 < g) (ha : 0 < a) (he : 0 < e) (hne : a - e / g ≠ 0) :
    a * (1 - e) / (a - e / g) - 1 = (-e) * (a - 1 / g) / (a - e / g) := by
  grind

/-- The relative departure of the upper gain bound (1 − e)/(a − e) from the early gain 1/a equals e(1 − a)/(a − e), provided a − e ≠ 0. -/
theorem relative_departure_of_upper_gain_bound (a e : ℝ) (ha : 0 < a) (he : 0 < e) (hne : a - e ≠ 0) :
    a * (1 - e) / (a - e) - 1 = e * (1 - a) / (a - e) := by
  field_simp
  ring

end LifetimeGainOfAPartlyDeuterated
